import Mathlib

/-!
# Circular photogalvanic effect at a Weyl node: high-temperature occupation difference and current build-up

Circularly polarised light of frequency ω injects a current in a Weyl semimetal. The field is weak and populations stay thermal. A node contributes to the trace of the injection tensor in proportion to its valence-minus-conduction occupation difference at resonance, F = sinh x/(cosh x + cosh y). Here x = ħω/(2k_BT) and y = δ/(k_BT), where T is the temperature and δ is the chemical potential measured from the node. The factor s scales the inverse temperature: replacing x, y by s·x, s·y gives F at temperature T/s, so s = 0 corresponds to infinite temperature.

The current is injected at a constant rate from time zero and decays with a single relaxation time t0. The illumination time is t, and jt is the current density at time t divided by the injection rate.
-/

open Real

namespace CircularPhotogalvanicEffectAtAWeyl

/-- For positive x and y, the occupation difference at temperature T/s has derivative x/2 with respect to s at s = 0. This slope does not depend on y, the scaled chemical potential measured from the node. -/
theorem occupation_difference_slope_at_infinite_temperature (x y : ℝ) (hx : 0 < x) (hy : 0 < y) :
    deriv (fun s ↦ sinh (s * x) / (cosh (s * x) + cosh (s * y))) 0 = x / 2 := by
  have hder : HasDerivAt (fun s ↦ sinh (s * x) / (cosh (s * x) + cosh (s * y))) _ 0 :=
    ((hasDerivAt_id' _).mul_const x).sinh.fun_div (((hasDerivAt_id' _).mul_const x).cosh.fun_add ((hasDerivAt_id' _).mul_const y).cosh) (by positivity)
  rw [hder.deriv]
  simp
  ring

/-- For positive time t and relaxation time t0, the current density per unit injection rate, jt = t0·(1 − exp(−t/t0)), satisfies the relaxation equation d(jt)/dt = 1 − jt/t0. -/
theorem current_buildup_satisfies_relaxation_equation (t t0 jt : ℝ) (ht : 0 < t) (ht0 : 0 < t0) (ejt : jt = t0 * (1 - exp ((-t) / t0))) :
    deriv (fun t ↦ t0 * (1 - exp ((-t) / t0))) t = 1 - jt / t0 := by
  subst ejt
  have hder : HasDerivAt (fun t ↦ t0 * (1 - exp ((-t) / t0))) _ t :=
    (((hasDerivAt_id' _).fun_neg.div_const t0).exp.const_sub 1).const_mul t0
  rw [hder.deriv]
  field_simp
  ring

end CircularPhotogalvanicEffectAtAWeyl
